import Mathlib

/-!
# Resonant charge exchange on a path bent by polarisation

In resonant charge exchange, A⁺ + A → A + A⁺, the nuclei move classically in the potential −C/R⁴, with centre-of-mass energy E, impact parameter b and asymptotic relative speed v. Rr is their separation R, r the closest approach, and lam = C/(Er⁴). Conservation of energy and angular momentum gives (dR/dt)²/v² = 1 − b²/R² + C/(ER⁴), so b² = r²(1 + lam).

The even–odd splitting of the molecular ion decays as exp(−gR). X = g·b_c, where b_c is Firsov's radius, which gives the straight-path cross section πb_c²/2. Firsov's criterion implies E ∝ X·exp(−2X), so λ_c = C/(E·b_c⁴) equals K·exp(2X)/X⁵, with K a positive constant. For X ≫ 1 and λ_c ≪ 1, the bent-path cross section σ satisfies g√(2σ/π) ≈ X + λ_c(X + 1)/2. These relations are taken as given; the theorems prove one algebraic step and one calculus step.
-/

open Real

namespace ResonantChargeExchangeOnAPath

/-- The expression for (dR/dt)²/v², written in terms of the closest approach as 1 − r²(1 + lam)/Rr² + lam·r⁴/Rr⁴, factorises as (1 − r²/Rr²)(1 − lam·r²/Rr²). -/
theorem radial_speed_squared_factorises (r Rr lam : ℝ) (hr : 0 < r) (hRr : 0 < Rr) (hlam : 0 < lam) :
    1 - r ^ 2 * (1 + lam) / Rr ^ 2 + lam * r ^ 4 / Rr ^ 4 = (1 - r ^ 2 / Rr ^ 2) * (1 - lam * r ^ 2 / Rr ^ 2) := by
  ring

/-- With λ_c = K·exp(2X)/X⁵ and X > 0, the first-order expression X + λ_c(X + 1)/2 for g√(2σ/π) has derivative 1 + λ_c(X − 1 − 5/(2X)) with respect to X. -/
theorem deriv_of_corrected_scaled_root_cross_section (X K : ℝ) (hX : 0 < X) (hK : 0 < K) :
    deriv (fun X ↦ X + K * exp (2 * X) / X ^ 5 * (X + 1) / 2) X = 1 + K * exp (2 * X) / X ^ 5 * (X - 1 - 5 / (2 * X)) := by
  have hder : HasDerivAt (fun X ↦ X + K * exp (2 * X) / X ^ 5 * (X + 1) / 2) _ X :=
    (hasDerivAt_id' _).fun_add ((((((hasDerivAt_id' _).const_mul 2).exp.const_mul K).fun_div ((hasDerivAt_id' _).fun_pow 5) (by positivity)).fun_mul ((hasDerivAt_id' _).add_const 1)).div_const 2)
  rw [hder.deriv]
  field_simp
  ring

end ResonantChargeExchangeOnAPath
